import Mathlib

/-!
# Pt left on a wafer after collection with equal fresh droplets

Pt on a wafer face of area A is collected with n fresh droplets of equal volume and total volume V. Each droplet starts free of Pt, reaches equilibrium with the whole area and is then withdrawn completely. Pt is neither supplied from elsewhere nor lost to anything but the droplets. At equilibrium the surface density of Pt is K times its concentration in the liquid, with the same constant K throughout. The fraction of Pt left on the wafer is then (1 + b/n)⁻ⁿ.

In the theorems, b = V/(KA) is the ratio of the capacity of all the liquid to that of the surface, and x is the number of droplets n taken as a continuous positive variable.
-/

open Real

namespace PtLeftOnAWaferAfter

/-- At fixed b, the negative logarithm of the fraction left, x ln(1 + b/x), has the derivative ln(1 + b/x) − b/(x + b) with respect to the number of droplets x. -/
theorem deriv_neg_log_fraction_left (b x : ℝ) (hb : 0 < b) (hx : 0 < x) :
    deriv (fun x ↦ x * log (1 + b / x)) x = log (1 + b / x) - b / (x + b) := by
  have hder : HasDerivAt (fun x ↦ x * log (1 + b / x)) _ x :=
    (hasDerivAt_id' _).fun_mul ((((hasDerivAt_const _ b).fun_div (hasDerivAt_id' _) (by positivity)).const_add 1).log (by positivity))
  rw [hder.deriv]
  field_simp
  ring

/-- For four droplets, the reciprocal of the fraction left, (1 + b/4)⁴, is the sum of the terms bᵏ/k! from k = 0 to 4, each multiplied by the factors 1 − j/4 for all j from 0 to k − 1. -/
theorem inv_fraction_left_four_droplets (b : ℝ) (hb : 0 < b) :
    (1 + b / 4) ^ 4 = 1 + b + b ^ 2 / 2 * (3 / 4) + b ^ 3 / 6 * (3 / 4) * (2 / 4) + b ^ 4 / 24 * (3 / 4) * (2 / 4) * (1 / 4) := by
  ring

end PtLeftOnAWaferAfter
